import Mathlib

/-!
# Exit bias from slowed hopping in a two-configuration model of H₂ desorption from Si(001)

Two H atoms on Si(001) occupy one dimer (configuration 1) or neighbouring dimers (configuration 2). The pair hops 1 → 2 at rate a and 2 → 1 at rate b, and desorbs irreversibly as H₂ from configuration 1 at rate e1 (exit 1) or from configuration 2 at rate e2 (exit 2). All rates are positive and constant, and no other event occurs. A kinetic Monte Carlo simulation divides both hop rates by a positive factor sg. Write u = a/e1, v = b/e2 and D = a·e2 + b·e1.

Starting in configuration 1, the pair leaves by exit 1 with probability (v + sg)/(u + v + sg). This exceeds the fast-equilibrium value v/(u + v), the limit sg → 0, by Δ = sg·u/((u + v)(u + v + sg)). The theorems take this expression for the excess Δ as given.
-/

open Real

namespace ExitBiasFromSlowedHoppingIn

/-- With u = a/e1 and v = b/e2, the excess Δ of the exit 1 probability over its fast-equilibrium value equals sg·a·e1·e2²/(D(D + sg·e1·e2)). -/
theorem exit_excess_in_terms_of_rates (a b e1 e2 sg D : ℝ) (ha : 0 < a) (hb : 0 < b) (he1 : 0 < e1) (he2 : 0 < e2)
    (hsg : 0 < sg) (eD : D = a * e2 + b * e1) :
    sg * (a / e1) / ((a / e1 + b / e2) * (a / e1 + b / e2 + sg)) = sg * a * e1 * e2 ^ 2 / (D * (D + sg * e1 * e2)) := by
  subst eD
  field_simp

/-- At fixed u and sg, the derivative of the excess Δ with respect to v, the ratio of unslowed hop rate to exit rate in configuration 2, is −sg·u·(2u + 2v + sg)/((u + v)²(u + v + sg)²). -/
theorem exit_excess_deriv_wrt_hop_to_exit_ratio_two (sg u v : ℝ) (hsg : 0 < sg) (hu : 0 < u) (hv : 0 < v) :
    deriv (fun v ↦ sg * u / ((u + v) * (u + v + sg))) v = (-sg) * u * (2 * u + 2 * v + sg) / ((u + v) ^ 2 * (u + v + sg) ^ 2) := by
  have hder : HasDerivAt (fun v ↦ sg * u / ((u + v) * (u + v + sg))) _ v :=
    (hasDerivAt_const _ (sg * u)).fun_div (((hasDerivAt_id' _).const_add u).fun_mul (((hasDerivAt_id' _).const_add u).add_const sg)) (by positivity)
  rw [hder.deriv]
  ring

/-- At fixed v and sg, the derivative of the excess Δ with respect to u, the ratio of unslowed hop rate to exit rate in configuration 1, is sg·(v² + v·sg − u²)/((u + v)²(u + v + sg)²). -/
theorem exit_excess_deriv_wrt_hop_to_exit_ratio_one (sg u v : ℝ) (hsg : 0 < sg) (hu : 0 < u) (hv : 0 < v) :
    deriv (fun u ↦ sg * u / ((u + v) * (u + v + sg))) u = sg * (v ^ 2 + v * sg - u ^ 2) / ((u + v) ^ 2 * (u + v + sg) ^ 2) := by
  have hder : HasDerivAt (fun u ↦ sg * u / ((u + v) * (u + v + sg))) _ u :=
    ((hasDerivAt_id' _).const_mul sg).fun_div (((hasDerivAt_id' _).add_const v).fun_mul (((hasDerivAt_id' _).add_const v).add_const sg)) (by positivity)
  rw [hder.deriv]
  ring

end ExitBiasFromSlowedHoppingIn
